import Mathlib

/-!
# Sinc arguments in the pupil amplitude of a tilting micromirror

A flat mirror of width a is uniformly lit by a collimated, coherent beam of wavelength lam, at normal incidence when the mirror is not tilted. A lens of focal length f passes the whole reflected beam, and the pupil is its back focal plane, with coordinate X = f × (beam angle). Angles are in radians and small. For a mirror tilt θ, the pupil amplitude, scaled to 1 at its peak and apart from a phase factor, is sinc(a(2θ − X/f)/lam), where sinc(u) = sin(πu)/(πu) and sinc(0) = 1. The spot is centred at X = 2θf. The symbol th is a single mirror tilt θ, and al is the tilt limit of a mirror that uses the two tilts +al and −al.
-/

open Real

namespace SincArgumentsInThePupilAmplitude

/-- For mirror tilt th, the argument of the sinc amplitude is −1 at the pupil coordinate X = 2·th·f + lam·f/a, which lies lam·f/a above the spot centre. -/
theorem sinc_argument_at_offset_from_spot_centre (a lam th f : ℝ) (ha : 0 < a) (hlam : 0 < lam) (hth : 0 < th) (hf : 0 < f) :
    a * (2 * th - (2 * th * f + lam * f / a) / f) / lam = -1 := by
  field_simp
  ring

/-- For mirror tilt +al, the argument of the sinc amplitude at X = −2·al·f, the centre of the spot for tilt −al, is 4·al·a/lam. -/
theorem sinc_argument_at_opposite_spot_centre (a lam al f : ℝ) (ha : 0 < a) (hlam : 0 < lam) (hal : 0 < al) (hf : 0 < f) :
    a * (2 * al - (-2) * al * f / f) / lam = 4 * al * a / lam := by
  field_simp
  ring

end SincArgumentsInThePupilAmplitude
